import Mathlib

/-!
# Slope kernel and noise gain in the deconvolution of a thermal transient

A device obeying a linear heat balance is heated with constant power from time t = 0. Its thermal impedance is assumed to be a finite sum of terms R(1 − exp(−t/τ)), with positive resistances R and time constants τ. For one term, xr = ln(t/τ), so the term divided by R is 1 − exp(−exp(xr)). The slope of the impedance against ln t is the time-constant spectrum convolved with the kernel w(xr) = exp(xr − exp(xr)).

The symbol u is the dimensionless angular frequency conjugate to logarithmic time. The kernel's Fourier transform has squared modulus πu/sinh(πu), which is taken as given here. Deconvolution therefore multiplies the amplitude of a cosine error in the slope by the noise gain G(u) = √(sinh(πu)/(πu)). The expression log(sinh(πu)/(πu))/2 is ln G(u).
-/

open Real

namespace SlopeKernelAndNoiseGainIn

/-- The derivative of the normalized relaxation term 1 − exp(−exp(xr)) with respect to logarithmic time xr is the kernel exp(xr − exp(xr)). -/
theorem relaxation_term_log_time_derivative_eq_kernel (xr : ℝ) :
    deriv (fun xr ↦ 1 - exp (-exp xr)) xr = exp (xr - exp xr) := by
  have hder : HasDerivAt (fun xr ↦ 1 - exp (-exp xr)) _ xr :=
    (hasDerivAt_id' _).exp.fun_neg.exp.const_sub 1
  rw [hder.deriv]
  simp only [Real.exp_add, Real.exp_sub, Real.exp_neg]
  field_simp

/-- For u > 0, the derivative with respect to u of the logarithm of the noise gain, ln G(u) = ½ ln(sinh(πu)/(πu)), is (π/2) coth(πu) − 1/(2u). -/
theorem noise_gain_logarithmic_derivative (u : ℝ) (hu : 0 < u) :
    deriv (fun u ↦ log (sinh (π * u) / (π * u)) / 2) u = π * cosh (π * u) / (2 * sinh (π * u)) - 1 / (2 * u) := by
  have hder : HasDerivAt (fun u ↦ log (sinh (π * u) / (π * u)) / 2) _ u :=
    ((((hasDerivAt_id' _).const_mul π).sinh.fun_div ((hasDerivAt_id' _).const_mul π) (by positivity)).log (by positivity)).div_const 2
  rw [hder.deriv]
  field_simp

end SlopeKernelAndNoiseGainIn
